import Mathlib

/-!
# Counting index-one saddles in a cluster of independent blocks

A cluster is modelled as equal, non-interacting blocks of atoms in a fixed frame, with nonzero Hessian eigenvalues at all stationary points. The whole is stationary when every block is, and the indices (numbers of negative Hessian eigenvalues) add.

A0, A1 and A2 are one block's numbers of minima, index-one saddles and index-two stationary points. The power of the auxiliary variable z marks the index, so the coefficient of z in (A0 + A1·z + A2·z²)⁵ counts the index-one saddles of five blocks.

For blocks of N₀ atoms with A0 minima and A1 index-one saddles each, set a = ln(A0)/N₀ and b = A1/(A0·N₀). A cluster of n atoms then has exp(a·n) minima and b·n·exp(a·n) index-one saddles. Here n is treated as a real variable, interpolating between multiples of N₀, and log is the natural logarithm.
-/

open Real

namespace CountingIndexOneSaddlesInA

/-- For positive A0, A1 and A2, the derivative of the five-block counting polynomial (A0 + A1·z + A2·z²)⁵ with respect to z at z = 0, which is its index-one coefficient, equals 5·A1·A0⁴. -/
theorem five_block_saddle_coefficient (A0 A1 A2 : ℝ) (hA0 : 0 < A0) (hA1 : 0 < A1) (hA2 : 0 < A2) :
    deriv (fun z ↦ (A0 + A1 * z + A2 * z ^ 2) ^ 5) 0 = 5 * A1 * A0 ^ 4 := by
  have hder : HasDerivAt (fun z ↦ (A0 + A1 * z + A2 * z ^ 2) ^ 5) _ 0 :=
    ((((hasDerivAt_id' _).const_mul A1).const_add A0).fun_add (((hasDerivAt_id' _).fun_pow 2).const_mul A2)).fun_pow 5
  rw [hder.deriv]
  ring

/-- For positive a, b and n, the log–log slope of the saddle count b·n·exp(a·n) against cluster size, written as n times the derivative of its logarithm with respect to n, equals 1 + a·n. -/
theorem saddle_count_log_log_slope (a b n : ℝ) (ha : 0 < a) (hb : 0 < b) (hn : 0 < n) :
    n * deriv (fun n ↦ log (b * n * exp (a * n))) n = 1 + a * n := by
  have hder : HasDerivAt (fun n ↦ log (b * n * exp (a * n))) _ n :=
    (((hasDerivAt_id' _).const_mul b).fun_mul ((hasDerivAt_id' _).const_mul a).exp).log (by positivity)
  rw [hder.deriv]
  field_simp

end CountingIndexOneSaddlesInA
